import Mathlib

/-!
# Fang–Howard subband and image coefficient at a silicon/oxide interface

Silicon fills the half-space z > 0 and an oxide fills z < 0, with a flat interface that carries no fixed charge. The electrons occupy one Fang–Howard subband in the silicon, and the oxide is an impenetrable barrier to them.

The depth in the silicon is z, and bb is the inverse-length parameter of the subband. The probability density per unit depth is dens = (bb³/2) z² exp(−bb·z). The fraction of the subband's electrons lying deeper than z is exp(−bb·z)(1 + bb·z + (bb·z)²/2).

The permittivities of silicon and oxide are es and eo. The ratio lsym = (es − eo)/(es + eo) is the coefficient, sign included, of the image term in the interaction between two electrons in the silicon, relative to the direct term.
-/

open Real

namespace FangHowardSubbandAndImageCoefficient

/-- The derivative with respect to z of the fraction of electrons lying deeper than z is minus the Fang–Howard probability density at z. -/
theorem deriv_fraction_beyond_depth_eq_neg_density (z bb dens : ℝ) (hz : 0 < z) (hbb : 0 < bb)
    (edens : dens = bb ^ 3 / 2 * z ^ 2 * exp ((-bb) * z)) :
    deriv (fun z ↦ exp ((-bb) * z) * (1 + bb * z + (bb * z) ^ 2 / 2)) z = -dens := by
  subst edens
  have hder : HasDerivAt (fun z ↦ exp ((-bb) * z) * (1 + bb * z + (bb * z) ^ 2 / 2)) _ z :=
    ((hasDerivAt_id' _).const_mul (-bb)).exp.fun_mul ((((hasDerivAt_id' _).const_mul bb).const_add 1).fun_add ((((hasDerivAt_id' _).const_mul bb).fun_pow 2).div_const 2))
  rw [hder.deriv]
  ring

/-- The image coefficient lsym = (es − eo)/(es + eo) satisfies es(1 − lsym) = eo(1 + lsym), the condition required by continuity of the potential and the normal displacement at the interface. -/
theorem image_coefficient_satisfies_interface_condition (es eo lsym : ℝ) (hes : 0 < es) (heo : 0 < eo) (elsym : lsym = (es - eo) / (es + eo)) :
    es * (1 - lsym) = eo * (1 + lsym) := by
  subst elsym
  field_simp
  ring

end FangHowardSubbandAndImageCoefficient
